import Mathlib

/-!
# Sensitivity of the pinch-off ratio of a low-barrier patch to the depletion widths

A metal contact on an n-type semiconductor contains an isolated, sharp-edged circular patch of radius r with a lower electron barrier. The donors are uniform and fully ionised, the depletion region holds no mobile charge, and the patch leaves the space charge unchanged. Far from the patch, the depletion width is w at zero bias and y at reverse bias v; w is much larger than r. The dip a is the electron potential energy far from the patch minus that on the patch axis, both at depth s and zero bias, divided by the elementary charge. The geometric factor is cs = s/√(s² + r²). Pf is the pinch-off ratio at zero bias, written in these readings: at the patch centre, the upward slope of the electron energy due to the patch divided by the magnitude of the downward slope due to band bending.
-/

open Real

namespace SensitivityOfThePinchOffRatio

/-- With the other readings fixed, the relative sensitivity (w/Pf)·∂Pf/∂w of the pinch-off ratio to the zero-bias depletion width is −(2y²/(y² − w²) − 1). -/
theorem relative_sensitivity_of_pinch_off_ratio_to_zero_bias_width (y s r w v a cs Pf : ℝ) (hy : 0 < y) (hs : 0 < s) (hr : 0 < r) (hw : 0 < w) (hv : 0 < v)
    (ha : 0 < a) (hne : 2 * r * (1 - cs) * v * w ≠ 0) (hne1 : Pf ≠ 0)
    (hne2 : 2 * r * (1 - s / √(s ^ 2 + r ^ 2)) * v * w ≠ 0) (hne3 : y ^ 2 - w ^ 2 ≠ 0)
    (ecs : cs = s / √(s ^ 2 + r ^ 2))
    (ePf : Pf = a * (y ^ 2 - w ^ 2) / (2 * r * (1 - cs) * v * w)) :
    w * deriv (fun w ↦ a * (y ^ 2 - w ^ 2) / (2 * r * (1 - s / √(s ^ 2 + r ^ 2)) * v * w)) w / Pf = -(2 * y ^ 2 / (y ^ 2 - w ^ 2) - 1) := by
  subst ePf ecs
  have hder : HasDerivAt (fun w ↦ a * (y ^ 2 - w ^ 2) / (2 * r * (1 - s / √(s ^ 2 + r ^ 2)) * v * w)) _ w :=
    ((((hasDerivAt_id' _).fun_pow 2).const_sub (y ^ 2)).const_mul a).fun_div ((hasDerivAt_id' _).const_mul (2 * r * (1 - s / √(s ^ 2 + r ^ 2)) * v)) hne2
  rw [hder.deriv]
  grind

/-- With the other readings fixed, the relative sensitivity (y/Pf)·∂Pf/∂y of the zero-bias pinch-off ratio to the depletion width measured under reverse bias is 2y²/(y² − w²). -/
theorem relative_sensitivity_of_pinch_off_ratio_to_reverse_bias_width (y s r w v a cs Pf : ℝ) (hy : 0 < y) (hs : 0 < s) (hr : 0 < r) (hw : 0 < w) (hv : 0 < v)
    (ha : 0 < a) (hne : 2 * r * (1 - cs) * v * w ≠ 0) (hne1 : Pf ≠ 0)
    (hne2 : 2 * r * (1 - s / √(s ^ 2 + r ^ 2)) * v * w ≠ 0) (hne3 : y ^ 2 - w ^ 2 ≠ 0)
    (ecs : cs = s / √(s ^ 2 + r ^ 2))
    (ePf : Pf = a * (y ^ 2 - w ^ 2) / (2 * r * (1 - cs) * v * w)) :
    y * deriv (fun y ↦ a * (y ^ 2 - w ^ 2) / (2 * r * (1 - s / √(s ^ 2 + r ^ 2)) * v * w)) y / Pf = 2 * y ^ 2 / (y ^ 2 - w ^ 2) := by
  subst ePf ecs
  have hder : HasDerivAt (fun y ↦ a * (y ^ 2 - w ^ 2) / (2 * r * (1 - s / √(s ^ 2 + r ^ 2)) * v * w)) _ y :=
    ((((hasDerivAt_id' _).fun_pow 2).sub_const (w ^ 2)).const_mul a).div_const (2 * r * (1 - s / √(s ^ 2 + r ^ 2)) * v * w)
  rw [hder.deriv]
  grind

end SensitivityOfThePinchOffRatio
